import Mathlib

/-!
# Sharing sheets between the n and p tiers of a stacked inverter

A model stacked inverter has Ns sheets: x (treated as real) in its n tier and Ns−x in its p tier. Sheets conduct in parallel at constant current; rs is the n-sheet current divided by the p-sheet current. After an input step, one tier drives a fixed load from a supply rail to half the supply. In units of τ, the fall delay with one n sheet, the fall delay is 1/x and the rise delay is rs/(Ns−x). Both y and z denote the split ratio, p sheets divided by n sheets.

In a variant, a p sheet carries u(2−u) times its full current, where u is the drain–source voltage magnitude divided by the supply voltage. This multiplies the rise delay by the integral of 2/(u(2−u)) from 1/2 to 1.
-/

open Real

namespace SharingSheetsBetweenTheNAnd

/-- At a fixed total Ns, the derivative of the sum of the fall and rise delays (in units of τ) with respect to the n-sheet count x is −1/x² + rs/(Ns − x)². -/
theorem deriv_delay_sum_wrt_n_sheet_count (x rs Ns : ℝ) (hx : 0 < x) (hrs : 0 < rs) (hNs : 0 < Ns) (hne : Ns - x ≠ 0)
    (hne1 : (Ns - x) ^ 2 ≠ 0) :
    deriv (fun x ↦ 1 / x + rs / (Ns - x)) x = (-1) / x ^ 2 + rs / (Ns - x) ^ 2 := by
  have hder : HasDerivAt (fun x ↦ 1 / x + rs / (Ns - x)) _ x :=
    ((hasDerivAt_const _ 1).fun_div (hasDerivAt_id' _) (by positivity)).fun_add ((hasDerivAt_const _ rs).fun_div ((hasDerivAt_id' _).const_sub Ns) hne)
  rw [hder.deriv]
  ring

/-- With Ns/(1 + √rs) sheets in the n tier and the rest in the p tier, the delay sum in units of τ is (1 + √rs)²/Ns. -/
theorem delay_sum_at_sqrt_drive_ratio_split (rs Ns : ℝ) (hrs : 0 < rs) (hNs : 0 < Ns) (hne : Ns - Ns / (1 + √rs) ≠ 0) :
    1 / (Ns / (1 + √rs)) + rs / (Ns - Ns / (1 + √rs)) = (1 + √rs) ^ 2 / Ns := by
  grind

/-- With Ns/(1 + y) n sheets and Ns·y/(1 + y) p sheets, the delay sum in units of τ is (1 + rs + y + rs/y)/Ns. -/
theorem delay_sum_in_terms_of_split_ratio (y rs Ns : ℝ) (hy : 0 < y) (hrs : 0 < rs) (hNs : 0 < Ns) :
    1 / (Ns / (1 + y)) + rs / (Ns * y / (1 + y)) = (1 + rs + y + rs / y) / Ns := by
  field_simp
  ring

/-- The delay sum in units of τ/Ns, 1 + rs + z + rs/z, is unchanged when the split ratio z is replaced by rs/z. -/
theorem delay_sum_invariant_under_split_ratio_reflection (z rs : ℝ) (hz : 0 < z) (hrs : 0 < rs) :
    1 + rs + rs / z + rs / (rs / z) = 1 + rs + z + rs / z := by
  field_simp
  ring

/-- The delay sum at the equal-delay split, 2(1 + rs) in units of τ/Ns, divided by the sum at split ratio √rs, (1 + √rs)² in the same units, equals 1 + ((√rs − 1)/(√rs + 1))². -/
theorem ratio_of_equal_delay_sum_to_sqrt_split_sum (rs : ℝ) (hrs : 0 < rs) :
    2 * (1 + rs) / (1 + √rs) ^ 2 = 1 + ((√rs - 1) / (√rs + 1)) ^ 2 := by
  grind

/-- Starting from x n sheets, moving one sheet from the p tier to the n tier changes the delay sum, in units of τ, by rs/((Ns − x)(Ns − x − 1)) − 1/(x(x + 1)). -/
theorem delay_sum_change_on_moving_one_sheet_to_n_tier (x rs Ns : ℝ) (hx : 0 < x) (hrs : 0 < rs) (hNs : 0 < Ns) (hne : Ns - x - 1 ≠ 0)
    (hne1 : Ns - x ≠ 0) (hne2 : (Ns - x) * (Ns - x - 1) ≠ 0) :
    1 / (x + 1) + rs / (Ns - x - 1) - (1 / x + rs / (Ns - x)) = rs / ((Ns - x) * (Ns - x - 1)) - 1 / (x * (x + 1)) := by
  field_simp
  ring

/-- For the p-sheet current shape u(2 − u), the integrand 2/(u(2 − u)) of the rise-delay factor equals 1/u + 1/(2 − u). -/
theorem rise_delay_integrand_partial_fractions (u : ℝ) (hu : 0 < u) (hne : u * (2 - u) ≠ 0) (hne1 : 2 - u ≠ 0) :
    2 / (u * (2 - u)) = 1 / u + 1 / (2 - u) := by
  field_simp
  ring

end SharingSheetsBetweenTheNAnd
